import Mathlib

/-!
# Process gas depletion in a sputtering pulse: steady state and its corrections

In a pulsed sputtering discharge, a region of volume Vv exchanges process gas (mean speed vv, fixed temperature) through area Aa with a reservoir of density nres; the one-way flux is density·vv/4. Gas density n and prescribed electron density nel are uniform. Ionisations occur at rate kk·nel·n per volume; a fraction qq of them removes an atom.

With x = n/nres, refill time tau = 4·Vv/(vv·Aa), depletion parameter D = qq·kk·nel·tau and time t, the atom balance reads tau·dx/dt = 1 − (1+D)x. Its steady value is x₀ = 1/(1+D). Successive corrections follow the recursion (1+D)xⱼ₊₁ = −tau·dxⱼ/dt, and ε = x₁/x₀.

D rises as aa·t + bb·t², as aa·t, or as Dd·t/tpk, with peak value Dd at time tpk. The variable w means x in the dimensionless balance, and a factor multiplying the delay tau/(1+D) in the delay theorem.
-/

open Real

namespace ProcessGasDepletionInASputtering

/-- At gas density w·nres, the net inflow of atoms minus the ionisation loss, multiplied by the refill time and divided by Vv·nres, equals 1 − (1+D)·w. -/
theorem atom_balance_in_dimensionless_form (Vv Aa vv qq kk nel nres w : ℝ) (hVv : 0 < Vv) (hAa : 0 < Aa) (hvv : 0 < vv)
    (hqq : 0 < qq) (hkk : 0 < kk) (hnel : 0 < nel) (hnres : 0 < nres) (hw : 0 < w) :
    4 * Vv / (vv * Aa) * (vv * Aa / 4 * (nres - w * nres) - qq * kk * nel * w * nres * Vv) / (Vv * nres) = 1 - (1 + qq * kk * nel * 4 * Vv / (vv * Aa)) * w := by
  field_simp
  ring

/-- At the gas density nres/(1+D), with D = 4·qq·kk·nel·Vv/(vv·Aa), the net inflow of atoms from the reservoir equals the loss by ionisation. -/
theorem refill_balances_loss_at_steady_density (Vv Aa vv qq kk nel nres : ℝ) (hVv : 0 < Vv) (hAa : 0 < Aa) (hvv : 0 < vv) (hqq : 0 < qq)
    (hkk : 0 < kk) (hnel : 0 < nel) (hnres : 0 < nres) :
    vv * Aa / 4 * (nres - nres / (1 + 4 * qq * kk * nel * Vv / (vv * Aa))) = qq * kk * nel * Vv * nres / (1 + 4 * qq * kk * nel * Vv / (vv * Aa)) := by
  field_simp
  ring

/-- For D = aa·t + bb·t², the first correction x₁ = −tau·(dx₀/dt)/(1+D) equals tau·(dD/dt)/(1+D)³, where dD/dt = aa + 2·bb·t. -/
theorem first_correction_for_quadratic_rise (t tau aa bb : ℝ) (ht : 0 < t) (htau : 0 < tau) (haa : 0 < aa) (hbb : 0 < bb) :
    (-tau) * deriv (fun t ↦ 1 / (1 + aa * t + bb * t ^ 2)) t / (1 + aa * t + bb * t ^ 2) = tau * (aa + 2 * bb * t) / (1 + aa * t + bb * t ^ 2) ^ 3 := by
  have hder : HasDerivAt (fun t ↦ 1 / (1 + aa * t + bb * t ^ 2)) _ t :=
    (hasDerivAt_const _ 1).fun_div ((((hasDerivAt_id' _).const_mul aa).const_add 1).fun_add (((hasDerivAt_id' _).fun_pow 2).const_mul bb)) (by positivity)
  rw [hder.deriv]
  field_simp
  ring

/-- For D = aa·t, take the steady value x₀ at the shifted time t − w·tau/(1+D). Its derivative with respect to w at w = 0 equals the first correction tau·aa/(1+D)³. -/
theorem first_order_effect_of_delay_equals_first_correction (t tau aa : ℝ) (ht : 0 < t) (htau : 0 < tau) (haa : 0 < aa)
    (hne : 1 + aa * (t - 0 * tau / (1 + aa * t)) ≠ 0) :
    deriv (fun w ↦ 1 / (1 + aa * (t - w * tau / (1 + aa * t)))) 0 = tau * aa / (1 + aa * t) ^ 3 := by
  have hder : HasDerivAt (fun w ↦ 1 / (1 + aa * (t - w * tau / (1 + aa * t)))) _ 0 :=
    (hasDerivAt_const _ 1).fun_div ((((((hasDerivAt_id' _).mul_const tau).div_const (1 + aa * t)).const_sub t).const_mul aa).const_add 1) (by positivity)
  rw [hder.deriv]
  grind

/-- For D = aa·t, the recursion applied to x₁ = tau·aa/(1+D)³ gives the second correction x₂ = 3ε²·x₀, with ε = tau·aa/(1+D)². -/
theorem second_correction_for_linear_rise (t tau aa : ℝ) (ht : 0 < t) (htau : 0 < tau) (haa : 0 < aa) :
    (-tau) * deriv (fun t ↦ tau * aa / (1 + aa * t) ^ 3) t / (1 + aa * t) = 3 * (tau * aa / (1 + aa * t) ^ 2) ^ 2 / (1 + aa * t) := by
  have hder : HasDerivAt (fun t ↦ tau * aa / (1 + aa * t) ^ 3) _ t :=
    (hasDerivAt_const _ (tau * aa)).fun_div ((((hasDerivAt_id' _).const_mul aa).const_add 1).fun_pow 3) (by positivity)
  rw [hder.deriv]
  field_simp
  ring

/-- For D = Dd·t/tpk, the relative first correction ε = −tau·dx₀/dt equals (tau/tpk)·Dd/(1+Dd)² at the peak time tpk. -/
theorem relative_first_correction_at_peak (tau Dd tpk : ℝ) (htau : 0 < tau) (hDd : 0 < Dd) (htpk : 0 < tpk) :
    (-tau) * deriv (fun t ↦ 1 / (1 + Dd * t / tpk)) tpk = tau / tpk * Dd / (1 + Dd) ^ 2 := by
  have hder : HasDerivAt (fun t ↦ 1 / (1 + Dd * t / tpk)) _ tpk :=
    (hasDerivAt_const _ 1).fun_div ((((hasDerivAt_id' _).const_mul Dd).div_const tpk).const_add 1) (by positivity)
  rw [hder.deriv]
  field_simp
  ring

/-- For D = Dd·t/tpk, the exponent G(t) = (t/tau)·(1 + Dd·t/(2·tpk)) of the integrating factor has the time derivative (1+D)/tau. -/
theorem derivative_of_integrating_factor_exponent (t tau Dd tpk : ℝ) (ht : 0 < t) (htau : 0 < tau) (hDd : 0 < Dd) (htpk : 0 < tpk) :
    deriv (fun t ↦ t / tau * (1 + Dd * t / (2 * tpk))) t = (1 + Dd * t / tpk) / tau := by
  have hder : HasDerivAt (fun t ↦ t / tau * (1 + Dd * t / (2 * tpk))) _ t :=
    ((hasDerivAt_id' _).div_const tau).fun_mul ((((hasDerivAt_id' _).const_mul Dd).div_const (2 * tpk)).const_add 1)
  rw [hder.deriv]
  ring

end ProcessGasDepletionInASputtering
